import Mathlib

/-!
# Ammonium chloride from ammonia and hydrogen chloride in a closed volume

Ammonia and hydrogen chloride, as ideal gases in a closed fixed volume at uniform temperature, form pure solid NH₄Cl. No solid is present at the start, no other process changes the gas amounts, and equilibrium is reached.

a and b are the partial pressures of NH₃ and HCl at the final temperature if none had reacted. Kp is the dissociation constant of the salt, the product of the two partial pressures at equilibrium with the solid. ss is √((a − b)² + 4Kp). When ab > Kp, each partial pressure falls by (a + b − ss)/2 as salt forms.

T is the absolute temperature, T1 a fixed reference temperature, and B the molar enthalpy of dissociation divided by the gas constant, taken as constant. Then B(1/T1 − 1/T) is ln(Kp(T)/Kp(T1)).
-/

open Real

namespace AmmoniumChlorideFromAmmoniaAndHydrogen

/-- At fixed a and b, the derivative of the pressure drop (a + b − ss)/2 with respect to the dissociation constant Kp is −1/ss. -/
theorem deriv_pressure_drop_wrt_dissociation_constant (a b Kp ss : ℝ) (ha : 0 < a) (hb : 0 < b) (hKp : 0 < Kp) (hne : ss ≠ 0)
    (ess : ss = √((a - b) ^ 2 + 4 * Kp)) :
    deriv (fun Kp ↦ (a + b - √((a - b) ^ 2 + 4 * Kp)) / 2) Kp = (-1) / ss := by
  subst ess
  have hder : HasDerivAt (fun Kp ↦ (a + b - √((a - b) ^ 2 + 4 * Kp)) / 2) _ Kp :=
    (((((hasDerivAt_id' _).const_mul 4).const_add ((a - b) ^ 2)).sqrt (by positivity)).const_sub (a + b)).div_const 2
  rw [hder.deriv]
  ring

/-- The derivative of ln(Kp(T)/Kp(T1)) − 2 ln T with respect to the temperature T is (B/T − 2)/T. -/
theorem deriv_log_dissociation_constant_div_temperature_sq (T T1 B : ℝ) (hT : 0 < T) (hT1 : 0 < T1) (hB : 0 < B) :
    deriv (fun T ↦ B * (1 / T1 - 1 / T) - 2 * log T) T = (B / T - 2) / T := by
  have hder : HasDerivAt (fun T ↦ B * (1 / T1 - 1 / T) - 2 * log T) _ T :=
    ((((hasDerivAt_const _ 1).fun_div (hasDerivAt_id' _) (by positivity)).const_sub (1 / T1)).const_mul B).fun_sub (((hasDerivAt_id' _).log (by positivity)).const_mul 2)
  rw [hder.deriv]
  ring

end AmmoniumChlorideFromAmmoniaAndHydrogen
